import Mathlib

/-!
# Double-obstacle interface between silicon and its oxide

Silicon and its oxide meet at a planar interface. Their bulk free energy densities are equal and taken as zero. The silicon fraction φ lies between 0 and 1, and the oxide fraction is 1 − φ. The energy density is (ep²/2)·φ′² + Wb·φ·(1 − φ), where the prime is the derivative along the interface normal; ep and Wb are positive. The transition zone has the full width et1, also written et. In it, φ = (1 − sin(π·z/et))/2, where z is the position along the normal, from silicon to oxide, with z = 0 at the centre of the zone. The value of φ at z is p. The interface energy per unit area is sg. Expressed through sg and et, the coefficient Wb is 4·sg/et and ep² is 8·sg·et/π².
-/

open Real

namespace DoubleObstacleInterfaceBetweenSiliconAnd

/-- For the zone width et1 = π·ep/√(2·Wb), the potential energy Wb·et1/8 and the gradient energy π²·ep²/(16·et1), both per unit area, add up to π·ep·√(2·Wb)/8. -/
theorem potential_and_gradient_energies_add_to_interface_energy (ep Wb et1 : ℝ) (hep : 0 < ep) (hWb : 0 < Wb) (eet1 : et1 = π * ep / √(2 * Wb)) :
    Wb * et1 / 8 + π ^ 2 * ep ^ 2 / (16 * et1) = π * ep * √(2 * Wb) / 8 := by
  subst eet1
  field_simp
  rw [Real.sq_sqrt (by positivity)]
  ring

/-- For the sine profile, the energy density written with the product of the slopes of the silicon and oxide fractions equals the density written with the squared slope of the silicon fraction alone. -/
theorem two_fraction_density_eq_single_fraction_density (sg et z p : ℝ) (hsg : 0 < sg) (het : 0 < et) (ep : p = (1 - sin (π * z / et)) / 2) :
    4 * sg / et * ((-(et ^ 2 / π ^ 2)) * deriv (fun z ↦ (1 - sin (π * z / et)) / 2) z * deriv (fun z ↦ 1 - (1 - sin (π * z / et)) / 2) z + p * (1 - p)) = 8 * sg * et / π ^ 2 / 2 * (deriv (fun z ↦ (1 - sin (π * z / et)) / 2) z) ^ 2 + 4 * sg / et * p * (1 - p) := by
  subst ep
  have hder1 : HasDerivAt (fun z ↦ (1 - sin (π * z / et)) / 2) _ z :=
    ((((hasDerivAt_id' _).const_mul π).div_const et).sin.const_sub 1).div_const 2
  have hder2 : HasDerivAt (fun z ↦ 1 - (1 - sin (π * z / et)) / 2) _ z :=
    (((((hasDerivAt_id' _).const_mul π).div_const et).sin.const_sub 1).div_const 2).const_sub 1
  rw [hder1.deriv, hder2.deriv]
  field_simp
  ring

end DoubleObstacleInterfaceBetweenSiliconAnd
